import Mathlib

/-!
# One-mode model of the share of blackbody radiation in a narrow band

Blackbody radiation fills a cavity of volume vol at temperature T, with thermal energy kt. Modes form a continuum, with two polarisations per wave vector. A narrow band centred at wavelength lam, of logarithmic width bb = ln(λ₂/λ₁), is modelled by 8π·vol·bb/lam³ identical harmonic oscillators of photon energy hc0/lam, where hc0 is Planck's constant times the speed of light. The oscillator's partition sum 1/(1−e⁻ˣ) and the Stefan–Boltzmann total energy are taken as given.

The reduced photon energy is x = hc0/(lam·kt), and nx = 1/(eˣ−1) is the mean photon number. The band's share of the total energy per unit logarithmic width is gx = (15/π⁴)x⁴/(eˣ−1). The local exponent with which a mode's energy grows with T is px = x/(1−e⁻ˣ), and Dp = px(1+x−px) is its derivative with respect to ln x.
-/

open Real

namespace OneModeModelOfTheShare

/-- Counting two polarisations in a spherical shell of wave number q = 2π/lam, with reciprocal volume (2π)³/vol per wave vector, gives 8π·vol/lam⁴ modes per unit wavelength. -/
theorem mode_density_per_unit_wavelength (lam vol : ℝ) (hlam : 0 < lam) (hvol : 0 < vol) :
    (-2) * 4 * π * (2 * π / lam) ^ 2 * deriv (fun lam ↦ 2 * π / lam) lam * vol / (2 * π) ^ 3 = 8 * π * vol / lam ^ 4 := by
  have hder : HasDerivAt (fun lam ↦ 2 * π / lam) _ lam :=
    (hasDerivAt_const _ (2 * π)).fun_div (hasDerivAt_id' _) (by positivity)
  rw [hder.deriv]
  field_simp
  ring

/-- Minus the derivative with respect to x of the logarithm of the partition sum 1/(1 − e⁻ˣ) equals the mean photon number nx = 1/(eˣ − 1). -/
theorem mean_photon_number_from_partition_sum (x nx : ℝ) (hx : 0 < x) (hne : exp x - 1 ≠ 0) (hne1 : 1 - exp (-x) ≠ 0)
    (enx : nx = 1 / (exp x - 1)) :
    -deriv (fun x ↦ log (1 / (1 - exp (-x)))) x = nx := by
  subst enx
  have hder : HasDerivAt (fun x ↦ log (1 / (1 - exp (-x)))) _ x :=
    ((hasDerivAt_const _ 1).fun_div ((hasDerivAt_id' _).fun_neg.exp.const_sub 1) hne1).log (by positivity)
  rw [hder.deriv]
  simp only [Real.exp_add, Real.exp_sub, Real.exp_neg]
  field_simp
  ring

/-- The energy of the band's oscillators, divided by the total energy 8π⁵·vol·kt⁴/(15·hc0³), equals bb·(15/π⁴)·x⁴/(eˣ − 1) with x = hc0/(lam·kt). -/
theorem band_share_eq_width_times_function_of_reduced_energy (lam kt hc0 vol bb : ℝ) (hlam : 0 < lam) (hkt : 0 < kt) (hhc0 : 0 < hc0) (hvol : 0 < vol)
    (hbb : 0 < bb) (hne : exp (hc0 / (lam * kt)) - 1 ≠ 0) :
    8 * π * vol * bb / lam ^ 3 * (hc0 / lam) / (exp (hc0 / (lam * kt)) - 1) / (8 * π ^ 5 * vol * kt ^ 4 / (15 * hc0 ^ 3)) = bb * (15 / π ^ 4 * (hc0 / (lam * kt)) ^ 4 / (exp (hc0 / (lam * kt)) - 1)) := by
  field_simp

/-- The mean photon number satisfies x·d(nx)/dx = −x·nx·(1 + nx). -/
theorem derivative_of_mean_photon_number (x nx : ℝ) (hx : 0 < x) (hne : exp x - 1 ≠ 0) (enx : nx = 1 / (exp x - 1)) :
    x * deriv (fun x ↦ 1 / (exp x - 1)) x = (-x) * nx * (1 + nx) := by
  subst enx
  have hder : HasDerivAt (fun x ↦ 1 / (exp x - 1)) _ x :=
    (hasDerivAt_const _ 1).fun_div ((hasDerivAt_id' _).exp.sub_const 1) hne
  rw [hder.deriv]
  field_simp
  ring

/-- The logarithmic derivative of the share per unit logarithmic width, (x/gx)·d(gx)/dx, equals 4 − px. -/
theorem log_derivative_of_share_eq_four_sub_exponent (x gx px : ℝ) (hx : 0 < x) (hne : exp x - 1 ≠ 0) (hne1 : 1 - exp (-x) ≠ 0)
    (hne2 : gx ≠ 0) (egx : gx = 15 / π ^ 4 * x ^ 4 / (exp x - 1))
    (epx : px = x / (1 - exp (-x))) :
    x * deriv (fun x ↦ 15 / π ^ 4 * x ^ 4 / (exp x - 1)) x / gx = 4 - px := by
  subst epx egx
  have hder : HasDerivAt (fun x ↦ 15 / π ^ 4 * x ^ 4 / (exp x - 1)) _ x :=
    (((hasDerivAt_id' _).fun_pow 4).const_mul (15 / π ^ 4)).fun_div ((hasDerivAt_id' _).exp.sub_const 1) hne
  rw [hder.deriv]
  simp only [Real.exp_add, Real.exp_sub, Real.exp_neg]
  field_simp
  ring

/-- The exponent px = x/(1 − e⁻ˣ) equals x·(1 + nx). -/
theorem exponent_in_terms_of_photon_number (x nx px : ℝ) (hx : 0 < x) (hne : exp x - 1 ≠ 0) (hne1 : 1 - exp (-x) ≠ 0)
    (enx : nx = 1 / (exp x - 1)) (epx : px = x / (1 - exp (-x))) :
    x * (1 + nx) = px := by
  subst epx enx
  simp only [Real.exp_add, Real.exp_sub, Real.exp_neg]
  field_simp
  ring

/-- The derivative of the exponent x/(1 − e⁻ˣ) with respect to x is (1 − (1 + x)e⁻ˣ)/(1 − e⁻ˣ)². -/
theorem derivative_of_exponent (x : ℝ) (hx : 0 < x) (hne : 1 - exp (-x) ≠ 0) (hne1 : (1 - exp (-x)) ^ 2 ≠ 0) :
    deriv (fun x ↦ x / (1 - exp (-x))) x = (1 - (1 + x) * exp (-x)) / (1 - exp (-x)) ^ 2 := by
  have hder : HasDerivAt (fun x ↦ x / (1 - exp (-x))) _ x :=
    (hasDerivAt_id' _).fun_div ((hasDerivAt_id' _).fun_neg.exp.const_sub 1) hne
  rw [hder.deriv]
  ring

/-- The derivative of the exponent with respect to ln x, namely x·d(px)/dx, equals Dp = px·(1 + x − px). -/
theorem derivative_of_exponent_in_log_x (x px Dp : ℝ) (hx : 0 < x) (hne : 1 - exp (-x) ≠ 0) (epx : px = x / (1 - exp (-x)))
    (eDp : Dp = px * (1 + x - px)) :
    x * deriv (fun x ↦ x / (1 - exp (-x))) x = Dp := by
  subst eDp epx
  have hder : HasDerivAt (fun x ↦ x / (1 - exp (-x))) _ x :=
    (hasDerivAt_id' _).fun_div ((hasDerivAt_id' _).fun_neg.exp.const_sub 1) hne
  rw [hder.deriv]
  field_simp
  ring

/-- Applying x·d/dx to Dp = px·(1 + x − px) gives the second derivative of the exponent with respect to ln x as (1 + x − px)·Dp + px·(x − Dp). -/
theorem second_derivative_of_exponent_in_log_x (x px Dp : ℝ) (hx : 0 < x) (hne : 1 - exp (-x) ≠ 0) (epx : px = x / (1 - exp (-x)))
    (eDp : Dp = px * (1 + x - px)) :
    x * deriv (fun x ↦ x / (1 - exp (-x)) * (1 + x - x / (1 - exp (-x)))) x = (1 + x - px) * Dp + px * (x - Dp) := by
  subst eDp epx
  have hder : HasDerivAt (fun x ↦ x / (1 - exp (-x)) * (1 + x - x / (1 - exp (-x)))) _ x :=
    ((hasDerivAt_id' _).fun_div ((hasDerivAt_id' _).fun_neg.exp.const_sub 1) hne).fun_mul (((hasDerivAt_id' _).const_add 1).fun_sub ((hasDerivAt_id' _).fun_div ((hasDerivAt_id' _).fun_neg.exp.const_sub 1) hne))
  rw [hder.deriv]
  field_simp
  ring

end OneModeModelOfTheShare
